import Mathlib

/-!
# Statistical error of a trap energy from a finite noise trace: occupancy slope and temperature dependence

A two-state electron trap in a transistor switches by stationary Markov capture and emission, with mean empty time t_c and mean filled time t_e. Its energy E relative to the Fermi level E_F is estimated from the filled fraction of a record of length t_r, observed continuously without misreads at known temperature T. With x = (E − E_F)/kT and t_c/t_e = exp(x), the mean occupancy is p = 1/(1 + exp(x)). For many capture-emission cycles, linear error propagation gives the standard error σ_E = kT√(2(t_c + t_e)/t_r).

For the temperature dependence at fixed t_r, take a level at E = E_F with t_c = t_e = τ₀ exp(B/kT), where the time τ₀ and the energy B > 0 are constant. With y = kT/B, the error σ_E is the constant 2B√(τ₀/t_r) times y·exp(1/(2y)). These expressions for p and σ_E are taken as given.
-/

open Real

namespace StatisticalErrorOfATrapEnergy

/-- For a level above the Fermi level (x > 0), the derivative of the mean occupancy 1/(1 + exp(x)) with respect to x is −exp(x)/(1 + exp(x))². -/
theorem mean_occupancy_derivative_in_reduced_energy (x : ℝ) (hx : 0 < x) :
    deriv (fun x ↦ 1 / (1 + exp x)) x = (-exp x) / (1 + exp x) ^ 2 := by
  have hder : HasDerivAt (fun x ↦ 1 / (1 + exp x)) _ x :=
    (hasDerivAt_const _ 1).fun_div ((hasDerivAt_id' _).exp.const_add 1) (by positivity)
  rw [hder.deriv]
  ring

/-- For y = kT/B > 0, the temperature factor y·exp(1/(2y)) of the energy error has logarithmic slope 1 − 1/(2y), that is 1 − B/(2kT). The logarithmic slope is y times the derivative of the factor's logarithm with respect to y. -/
theorem energy_error_logarithmic_temperature_slope (y : ℝ) (hy : 0 < y) :
    y * deriv (fun y ↦ log (y * exp (1 / (2 * y)))) y = 1 - 1 / (2 * y) := by
  have hder : HasDerivAt (fun y ↦ log (y * exp (1 / (2 * y)))) _ y :=
    ((hasDerivAt_id' _).fun_mul ((hasDerivAt_const _ 1).fun_div ((hasDerivAt_id' _).const_mul 2) (by positivity)).exp).log (by positivity)
  rw [hder.deriv]
  field_simp
  ring

end StatisticalErrorOfATrapEnergy
